import Mathlib

/-!
# Electrical load and equilibrium voltage of a soft dielectric film

A soft dielectric film of thickness d lies between two flat electrodes at voltage U. Its absolute permittivity ep is constant, and fringe fields are neglected. The electrodes have area `area`, so the capacitance is ep·area/d. If the film is incompressible and the electrodes stretch with it, its volume vol = area·d is fixed and the capacitance is ep·vol/d². The derivatives with respect to d are taken at constant U, with either area or vol held fixed.

The symbol x is the ratio of the thickness to the unstrained thickness. The elastic stress is taken as Young's modulus times log(1/x), with log the natural logarithm. Balancing it against the electrical load makes the squared equilibrium voltage proportional to x²·log(1/x).
-/

open Real

namespace ElectricalLoadAndEquilibriumVoltageOf

/-- At fixed voltage and electrode area, the negative derivative of half the capacitance times the squared voltage with respect to thickness, divided by the area, is ep·U²/(2d²). This is the compressive electrical load per unit area. -/
theorem compressive_load_at_fixed_area (d U ep area : ℝ) (hd : 0 < d) (hU : 0 < U) (hep : 0 < ep) (harea : 0 < area) :
    (-deriv (fun d ↦ ep * area / d * U ^ 2 / 2) d) / area = ep * U ^ 2 / (2 * d ^ 2) := by
  have hder : HasDerivAt (fun d ↦ ep * area / d * U ^ 2 / 2) _ d :=
    (((hasDerivAt_const _ (ep * area)).fun_div (hasDerivAt_id' _) (by positivity)).mul_const (U ^ 2)).div_const 2
  rw [hder.deriv]
  field_simp
  ring

/-- The factor x²·log(1/x) in the squared equilibrium voltage has the derivative x·(2·log(1/x) − 1) with respect to the thickness ratio x. -/
theorem deriv_squared_voltage_factor (x : ℝ) (hx : 0 < x) :
    deriv (fun x ↦ x ^ 2 * log (1 / x)) x = x * (2 * log (1 / x) - 1) := by
  have hder : HasDerivAt (fun x ↦ x ^ 2 * log (1 / x)) _ x :=
    ((hasDerivAt_id' _).fun_pow 2).fun_mul (((hasDerivAt_const _ 1).fun_div (hasDerivAt_id' _) (by positivity)).log (by positivity))
  rw [hder.deriv]
  field_simp
  ring

/-- At fixed voltage and film volume, the negative derivative of half the capacitance times the squared voltage with respect to thickness is ep·vol·U²/d³. This is the electrical work per unit of thinning, after subtracting the increase in stored field energy. -/
theorem electrical_work_per_thinning_at_fixed_volume (d U ep vol : ℝ) (hd : 0 < d) (hU : 0 < U) (hep : 0 < ep) (hvol : 0 < vol) :
    -deriv (fun d ↦ ep * vol / d ^ 2 * U ^ 2 / 2) d = ep * vol * U ^ 2 / d ^ 3 := by
  have hder : HasDerivAt (fun d ↦ ep * vol / d ^ 2 * U ^ 2 / 2) _ d :=
    (((hasDerivAt_const _ (ep * vol)).fun_div ((hasDerivAt_id' _).fun_pow 2) (by positivity)).mul_const (U ^ 2)).div_const 2
  rw [hder.deriv]
  field_simp
  ring

end ElectricalLoadAndEquilibriumVoltageOf
